import Mathlib

/-!
# Cyclic products of the propagator for a swept three-mode cavity

Three degenerate modes of a flat rectangular cavity are coupled by a fixed shear while a stretch is swept linearly through zero. The speed parameter Λ is inversely proportional to the sweep rate. With S the propagator of the infinite sweep, the cyclic products of the mode pairs are C₁₃ = S₁₃S₃₁ and C₂₃ = S₂₃S₃₂. A symmetry of the model and the Brundobler–Elser formula give the expressions taken here as premises:

C₁₃ = −(1 − X)(1 + XY),
C₂₃ = −X(1 − Y)(1 + XY).

Here X = exp(−Λ/Λ₁) and Y = exp(−Λ/Λ₂), with positive crossover scales Λ₁ and Λ₂.

In the first two theorems, z is Λ, the variable of differentiation, al is 1/Λ₁ and be is 1/Λ₂. In the third, u is X and v is Y.
-/

open Real

namespace CyclicProductsOfThePropagatorFor

/-- The derivative of C₁₃ with respect to Λ at Λ = 0, the limit of fast sweeps, is −2/Λ₁. -/
theorem c13_slope_at_fast_sweep_limit (al be : ℝ) (hal : 0 < al) (hbe : 0 < be) :
    deriv (fun z ↦ (-(1 - exp ((-al) * z))) * (1 + exp ((-(al + be)) * z))) 0 = (-2) * al := by
  have hder : HasDerivAt (fun z ↦ (-(1 - exp ((-al) * z))) * (1 + exp ((-(al + be)) * z))) _ 0 :=
    (((hasDerivAt_id' _).const_mul (-al)).exp.const_sub 1).fun_neg.fun_mul (((hasDerivAt_id' _).const_mul (-(al + be))).exp.const_add 1)
  rw [hder.deriv]
  simp
  ring

/-- The derivative of C₂₃ with respect to Λ at Λ = 0, the limit of fast sweeps, is −2/Λ₂. -/
theorem c23_slope_at_fast_sweep_limit (al be : ℝ) (hal : 0 < al) (hbe : 0 < be) :
    deriv (fun z ↦ (-exp ((-al) * z)) * (1 - exp ((-be) * z)) * (1 + exp ((-(al + be)) * z))) 0 = (-2) * be := by
  have hder : HasDerivAt (fun z ↦ (-exp ((-al) * z)) * (1 - exp ((-be) * z)) * (1 + exp ((-(al + be)) * z))) _ 0 :=
    (((hasDerivAt_id' _).const_mul (-al)).exp.fun_neg.fun_mul (((hasDerivAt_id' _).const_mul (-be)).exp.const_sub 1)).fun_mul (((hasDerivAt_id' _).const_mul (-(al + be))).exp.const_add 1)
  rw [hder.deriv]
  simp
  ring

/-- For positive X and Y, the cyclic product C₂₃ = −X(1 − Y)(1 + XY) equals −X + X(1 − X)Y + X²Y². -/
theorem c23_expanded_in_powers_of_y (u v : ℝ) (hu : 0 < u) (hv : 0 < v) :
    (-u) * (1 - v) * (1 + u * v) = (-u) + u * (1 - u) * v + u ^ 2 * v ^ 2 := by
  ring

end CyclicProductsOfThePropagatorFor
